import Mathlib

/-!
# Joule heating of a phase-change pillar with carbon interlayers

A Sb₂Te₃ pillar (length Ls, resistivity rs, thermal conductivity ks) is separated from each of two electrodes by a carbon interlayer (thickness ts, resistivity rcs, thermal conductivity kcs). R1s and R2s are the thermal resistances of unit area at the pillar–carbon and carbon–electrode interfaces. Heat flow is steady and one-dimensional and follows Fourier's law, with constant parameters and both electrodes at the same temperature. The only heat source is Joule heating by a uniform current density Js.

At depth s into an interlayer, measured from the pillar, energy conservation gives the outward heat flux Js²·(rs·Ls/2 + rcs·s). Zps and Zcs are the temperature rises of the pillar's centre per unit power per area dissipated in the pillar and in both interlayers together, respectively. Their expressions are taken as hypotheses: Zps = Ls/(8·ks) + (R1s + ts/kcs + R2s)/2 and Zcs = ts/(4·kcs) + R2s/2.
-/

open Real

namespace JouleHeatingOfAPhaseChange

/-- The derivative of the outward heat flux in an interlayer with respect to the depth s equals rcs·Js², the Joule heat generated per unit volume of carbon. -/
theorem interlayer_flux_gradient_eq_joule_heat (Ls rs Js s rcs : ℝ) (hLs : 0 < Ls) (hrs : 0 < rs) (hJs : 0 < Js) (hs : 0 < s)
    (hrcs : 0 < rcs) :
    deriv (fun s ↦ Js ^ 2 * (rs * Ls / 2 + rcs * s)) s = rcs * Js ^ 2 := by
  have hder : HasDerivAt (fun s ↦ Js ^ 2 * (rs * Ls / 2 + rcs * s)) _ s :=
    (((hasDerivAt_id' _).const_mul rcs).const_add (rs * Ls / 2)).const_mul (Js ^ 2)
  rw [hder.deriv]
  ring

/-- The centre's temperature rise per unit areal power dissipated in the pillar, minus that per unit areal power dissipated in the interlayers, equals Ls/(8·ks) + R1s/2 + ts/(4·kcs). -/
theorem pillar_minus_interlayer_heating_coefficient (Ls ks ts kcs R1s R2s Zcs Zps : ℝ) (hLs : 0 < Ls) (hks : 0 < ks) (hts : 0 < ts)
    (hkcs : 0 < kcs) (hR1s : 0 < R1s) (hR2s : 0 < R2s)
    (eZcs : Zcs = ts / (4 * kcs) + R2s / 2)
    (eZps : Zps = Ls / (8 * ks) + (R1s + ts / kcs + R2s) / 2) :
    Zps - Zcs = Ls / (8 * ks) + R1s / 2 + ts / (4 * kcs) := by
  subst eZps eZcs
  ring

end JouleHeatingOfAPhaseChange
